import Mathlib

/-!
# Surface and shell contributions to the stiffness of elastic wires

A uniform elastic wire has thickness hh, bulk Young modulus Ym and surface modulus Sm (force per length). The response is linear, strains are small, and the sides are free to contract. D is the stiffness in tension or bending, and D₀ its value without surface effect. For a sharp surface, D/D₀ = 1 + α·Sm/(Ym·hh), with α fixed by the shape of the section.

In the rectangle theorem, b is the width of the section. In the exponent theorem, b is the length α·Sm/Ym, held constant.

In the shell theorems, the surface is a layer inside a circular or regular polygonal section, and hh is the diameter or the flat-to-flat width. There u is the layer thickness divided by hh, and 1 − 2u is the core width divided by hh. With equal contraction ratios in shell and core, the relative stiffness change is proportional to the shell's share of the area in tension and of the second moment of area in bending.
-/

open Real

namespace SurfaceAndShellContributionsToThe

/-- For a rectangular section, the tensile stiffness with bulk and surface contributions, divided by the bulk contribution, is 1 + α·Sm/(Ym·hh) with α = 2 + 2hh/b. -/
theorem rectangle_tensile_stiffness_ratio (Ym Sm hh b : ℝ) (hYm : 0 < Ym) (hSm : 0 < Sm) (hhh : 0 < hh) (hb : 0 < b) :
    (Ym * b * hh + Sm * (2 * b + 2 * hh)) / (Ym * b * hh) = 1 + (2 + 2 * hh / b) * Sm / (Ym * hh) := by
  field_simp

/-- The local exponent of the stiffness ratio 1 + b/hh with respect to the thickness hh is −(b/hh)/(1 + b/hh). -/
theorem local_size_exponent_of_stiffness_ratio (hh b : ℝ) (hhh : 0 < hh) (hb : 0 < b) :
    hh * deriv (fun hh ↦ log (1 + b / hh)) hh = (-(b / hh)) / (1 + b / hh) := by
  have hder : HasDerivAt (fun hh ↦ log (1 + b / hh)) _ hh :=
    (((hasDerivAt_const _ b).fun_div (hasDerivAt_id' _) (by positivity)).const_add 1).log (by positivity)
  rw [hder.deriv]
  field_simp
  ring

/-- The shell's share of the cross-sectional area, 1 − (1 − 2u)², is 1 − u times the thin-shell value 4u. -/
theorem shell_area_share_relative_to_thin_shell_value (u : ℝ) (hu : 0 < u) :
    (1 - (1 - 2 * u) ^ 2) / (4 * u) = 1 - u := by
  field_simp
  ring

/-- The shell's share of the second moment of area, 1 − (1 − 2u)⁴, is 1 + (1 − 2u)² times its share of the cross-sectional area. -/
theorem shell_bending_share_eq_factor_mul_tensile_share (u : ℝ) (hu : 0 < u) :
    1 - (1 - 2 * u) ^ 4 = (1 + (1 - 2 * u) ^ 2) * (1 - (1 - 2 * u) ^ 2) := by
  ring

end SurfaceAndShellContributionsToThe
